import Mathlib

/-!
# Effective permittivity of a line gap with damaged sidewall layers

Two parallel metal sidewalls, each an equipotential, face each other across a gap of width st filled with a linear dielectric free of free charge. The field is normal to the sidewalls and varies only in that direction. Next to each sidewall lies a uniform damaged layer of thickness d and relative permittivity kd. Between these two layers lies intact dielectric of thickness t0 and relative permittivity k0. The damaged fraction of the gap width is ff = 2d/st. The effective relative permittivity ke is that of a uniform filling of the gap with the same capacitance; the layers act as capacitors in series, which gives ke = st/(t0/k0 + 2d/kd). The symbol km = k0·st/t0 denotes the limit of ke as kd → ∞ with the thicknesses and k0 fixed.
-/

open Real

namespace EffectivePermittivityOfALineGap

/-- The derivative of the effective permittivity with respect to the permittivity kd of the damaged layers, at fixed thicknesses and fixed k0, equals ff·ke²/kd². -/
theorem deriv_effective_permittivity_wrt_damaged_permittivity (t0 d k0 kd st ff ke : ℝ) (ht0 : 0 < t0) (hd : 0 < d) (hk0 : 0 < k0) (hkd : 0 < kd)
    (est : st = t0 + 2 * d) (eff : ff = 2 * d / st) (eke : ke = st / (t0 / k0 + 2 * d / kd)) :
    deriv (fun kd ↦ (t0 + 2 * d) / (t0 / k0 + 2 * d / kd)) kd = ff * ke ^ 2 / kd ^ 2 := by
  subst eke eff est
  have hder : HasDerivAt (fun kd ↦ (t0 + 2 * d) / (t0 / k0 + 2 * d / kd)) _ kd :=
    (hasDerivAt_const _ (t0 + 2 * d)).fun_div (((hasDerivAt_const _ (2 * d)).fun_div (hasDerivAt_id' _) (by positivity)).const_add (t0 / k0)) (by positivity)
  rw [hder.deriv]
  field_simp
  ring

/-- The gap width divided by the effective permittivity equals the gap width divided by the intact permittivity, minus 2d(1/k0 − 1/kd). -/
theorem gap_width_div_effective_permittivity (t0 d k0 kd st ke : ℝ) (ht0 : 0 < t0) (hd : 0 < d) (hk0 : 0 < k0) (hkd : 0 < kd)
    (est : st = t0 + 2 * d) (eke : ke = st / (t0 / k0 + 2 * d / kd)) :
    st / ke = st / k0 - 2 * d * (1 / k0 - 1 / kd) := by
  subst eke est
  field_simp
  ring

/-- If 1/ke and 1/km differ, the permittivity of the damaged layers equals (1 − k0/km)/(1/ke − 1/km). -/
theorem damaged_permittivity_from_effective_and_limiting_permittivity (t0 d k0 kd st ke km : ℝ) (ht0 : 0 < t0) (hd : 0 < d) (hk0 : 0 < k0) (hkd : 0 < kd)
    (hne : 1 / ke - 1 / km ≠ 0) (est : st = t0 + 2 * d)
    (eke : ke = st / (t0 / k0 + 2 * d / kd)) (ekm : km = k0 * st / t0) :
    (1 - k0 / km) / (1 / ke - 1 / km) = kd := by
  subst ekm eke est
  field_simp
  ring

end EffectivePermittivityOfALineGap
